import Mathlib

/-!
# Remote-donor mobility of a two-dimensional electron gas: identities for finite screening

A two-dimensional electron gas (zero thickness, zero temperature, one parabolic subband) lies at distance d from a plane of independently placed ionised donors in a uniform dielectric. Screening is of Thomas–Fermi form with wave number q_TF; scattering is treated in the first Born approximation and transport by the linearised Boltzmann equation. For k_F·d → ∞ (k_F the Fermi wave number), the mobility μ and its strong-screening value μ₀ satisfy

μ₀/μ = ∫₀^∞ w(x)/(1 + x/(2·sv))² dx, with weight w(x) = x²·exp(−x)/2.

Here x = 2qd, where q is the wave number transferred in scattering, and sv = q_TF·d is the screening parameter. Further, y = q/q_TF = x/(2·sv) and zv = 2·sv = 2·q_TF·d. The theorems are pointwise identities used to evaluate this integral.
-/

open Real

namespace RemoteDonorMobilityOfATwo

/-- For y > 0, the screening factor 1/(1 + y)² equals its first-order expansion 1 − 2y plus the exact remainder y²(3 + 2y)/(1 + y)². -/
theorem screening_factor_eq_first_order_add_remainder (y : ℝ) (hy : 0 < y) :
    1 / (1 + y) ^ 2 = 1 - 2 * y + y ^ 2 * (3 + 2 * y) / (1 + y) ^ 2 := by
  field_simp
  ring

/-- For x > 0 and sv > 0, the weight w(x) minus (1 + 3/sv) times the screened integrand w(x)/(1 + x/(2·sv))² equals x⁴·exp(−x)/(x + 2·sv)³ minus the x-derivative of x³(x + 4·sv)·exp(−x)/(2(x + 2·sv)²). -/
theorem weight_sub_corrected_integrand_eq_remainder_sub_deriv (x sv : ℝ) (hx : 0 < x) (hsv : 0 < sv) :
    x ^ 2 * exp (-x) / 2 * (1 - (1 + 3 / sv) / (1 + x / (2 * sv)) ^ 2) = x ^ 4 * exp (-x) / (x + 2 * sv) ^ 3 - deriv (fun x ↦ x ^ 3 * (x + 4 * sv) * exp (-x) / (2 * (x + 2 * sv) ^ 2)) x := by
  have hder : HasDerivAt (fun x ↦ x ^ 3 * (x + 4 * sv) * exp (-x) / (2 * (x + 2 * sv) ^ 2)) _ x :=
    ((((hasDerivAt_id' _).fun_pow 3).fun_mul ((hasDerivAt_id' _).add_const (4 * sv))).fun_mul (hasDerivAt_id' _).fun_neg.exp).fun_div ((((hasDerivAt_id' _).add_const (2 * sv)).fun_pow 2).const_mul 2) (by positivity)
  rw [hder.deriv]
  field_simp
  ring

/-- For x > 0 and zv > 0, the rational factor x²/(x + zv)² of the screened integrand has the partial-fraction decomposition 1 − 2·zv/(x + zv) + zv²/(x + zv)². -/
theorem screened_integrand_rational_factor_partial_fractions (x zv : ℝ) (hx : 0 < x) (hzv : 0 < zv) :
    x ^ 2 / (x + zv) ^ 2 = 1 - 2 * zv / (x + zv) + zv ^ 2 / (x + zv) ^ 2 := by
  field_simp
  ring

end RemoteDonorMobilityOfATwo
